import Mathlib

/-!
# Metal area of a tapered supply rail at fixed voltage drop

A supply rail of uniform thickness and resistivity is fed at one end and carries a steady current along its length. The loads draw prescribed currents, and the voltage drop from the feed to the far end is fixed. The metal area is the rail's area seen from above.

At a point of the rail, w is the width and J the local current; k is a positive constant, the same along the whole rail, that sets the square-root taper of width k√J.

The symbols p and z belong to a load spread evenly along the rail. In a power-law taper, the width is proportional to the p-th power of the distance to the far end. In a rail that follows the square-root taper down to a minimum width and then keeps that width, z is the minimum width divided by the width at the feed.
-/

open Real

namespace MetalAreaOfATaperedSupply

/-- The local width plus k² times the current divided by the width equals 2k√J plus a square term. This term is the squared deviation of the width from the square-root taper, divided by the width. -/
theorem width_add_weighted_current_div_width_eq_completed_square (w k J : ℝ) (hw : 0 < w) (hk : 0 < k) (hJ : 0 < J) :
    w + k ^ 2 * J / w = 2 * k * √J + (w - k * √J) ^ 2 / w := by
  grind

/-- The metal area of a power-law taper is inversely proportional to (1 + p)(2 − p). This factor equals 9/4 minus the square of the difference between p and 1/2. -/
theorem power_taper_area_divisor_eq_completed_square (p : ℝ) (hp : 0 < p) :
    (1 + p) * (2 - p) = 9 / 4 - (p - 1 / 2) ^ 2 := by
  ring

/-- The area of the square-root taper with a minimum width, relative to a constant-width rail with the same drop, is (4 − z³)(2 + z³)/9. This equals one minus the fractional saving (1 − z³)²/9. -/
theorem min_width_taper_area_ratio_eq_one_sub_saving (z : ℝ) (hz : 0 < z) :
    (4 - z ^ 3) * (2 + z ^ 3) / 9 = 1 - (1 - z ^ 3) ^ 2 / 9 := by
  ring

end MetalAreaOfATaperedSupply
